import Mathlib

/-!
# Compton scattering: how the photon's energy loss depends on incident energy and angle

A photon scatters once from a free electron at rest, conserving relativistic energy and momentum. M is the electron's rest energy mc², u = 1 − cos θ for scattering angle θ, x is the incident photon energy and y that of a reference line. In the last theorem, x and y are these energies divided by mc². w is the incident wavelength and dw its finite increase on scattering. All variables are positive. The Compton formula x/(1 + xu/M) for the scattered energy is taken as given. The photon's energy loss is the electron's kinetic energy; for the reference line at a right angle it is T₀ = y²/(M + y). The first theorem and the last two concern the wrong assumption that, at a given angle, every line loses the same energy as the reference line.
-/

open Real

namespace ComptonScatteringHowThePhotonS

/-- If a photon of energy x scattered at a right angle is assigned the reference loss T₀, the electron's (pc)² from momentum conservation, x² + (x − T₀)², minus that from its energy–momentum relation, T₀² + 2MT₀, equals 2(x − y)(x + y − T₀). -/
theorem momentum_mismatch_of_fixed_loss_factorises (x y M : ℝ) (hx : 0 < x) (hy : 0 < y) (hM : 0 < M) :
    x ^ 2 + (x - y ^ 2 / (M + y)) ^ 2 - (y ^ 2 / (M + y)) ^ 2 - 2 * M * y ^ 2 / (M + y) = 2 * (x - y) * (x + y - y ^ 2 / (M + y)) := by
  field_simp
  ring

/-- When the wavelength grows from w to w + dw, its reciprocal, the photon energy divided by hc, falls by dw/(w(w + dw)). -/
theorem reciprocal_wavelength_drop_from_wavelength_shift (w dw : ℝ) (hw : 0 < w) (hdw : 0 < dw) :
    1 / w - 1 / (w + dw) = dw / (w * (w + dw)) := by
  field_simp
  ring

/-- The incident energy x minus the scattered energy x/(1 + xu/M) equals x²u/(M + xu). -/
theorem energy_loss_from_scattered_energy (x M u : ℝ) (hx : 0 < x) (hM : 0 < M) (hu : 0 < u) :
    x - x / (1 + x * u / M) = x ^ 2 * u / (M + x * u) := by
  field_simp
  ring

/-- At fixed angle, the logarithmic derivative ∂ln T/∂ln x of the energy loss T = x²u/(M + xu) equals (2 + xu/M)/(1 + xu/M). -/
theorem log_derivative_of_loss_in_incident_energy (x M u : ℝ) (hx : 0 < x) (hM : 0 < M) (hu : 0 < u) :
    x * deriv (fun x ↦ log (x ^ 2 * u / (M + x * u))) x = (2 + x * u / M) / (1 + x * u / M) := by
  have hder : HasDerivAt (fun x ↦ log (x ^ 2 * u / (M + x * u))) _ x :=
    ((((hasDerivAt_id' _).fun_pow 2).mul_const u).fun_div (((hasDerivAt_id' _).mul_const u).const_add M) (by positivity)).log (by positivity)
  rw [hder.deriv]
  field_simp
  ring

/-- At fixed incident energy x, the derivative of the energy loss x²u/(M + xu) with respect to u = 1 − cos θ is x(x/M)/(1 + xu/M)². -/
theorem derivative_of_loss_in_one_minus_cos (x M u : ℝ) (hx : 0 < x) (hM : 0 < M) (hu : 0 < u) :
    deriv (fun u ↦ x ^ 2 * u / (M + x * u)) u = x * (x / M) / (1 + x * u / M) ^ 2 := by
  have hder : HasDerivAt (fun u ↦ x ^ 2 * u / (M + x * u)) _ u :=
    ((hasDerivAt_id' _).const_mul (x ^ 2)).fun_div (((hasDerivAt_id' _).const_mul x).const_add M) (by positivity)
  rw [hder.deriv]
  field_simp
  ring

/-- At a common angle, the energy loss of the reference line y divided by that of the line x is (y/x)²(1 + xu/M)/(1 + yu/M). This is the error factor of assigning the reference loss to the line x. -/
theorem ratio_of_reference_loss_to_true_loss (x y M u : ℝ) (hx : 0 < x) (hy : 0 < y) (hM : 0 < M) (hu : 0 < u) :
    y ^ 2 * u / (M + y * u) / (x ^ 2 * u / (M + x * u)) = (y / x) ^ 2 * (1 + x * u / M) / (1 + y * u / M) := by
  field_simp

/-- With x and y the incident and reference energies in units of mc², the angle-dependent part (1 + xu)/(1 + yu) of the error factor has derivative (x − y)/(1 + yu)² with respect to u. -/
theorem derivative_of_angular_part_of_error_factor (x y u : ℝ) (hx : 0 < x) (hy : 0 < y) (hu : 0 < u) :
    deriv (fun u ↦ (1 + x * u) / (1 + y * u)) u = (x - y) / (1 + y * u) ^ 2 := by
  have hder : HasDerivAt (fun u ↦ (1 + x * u) / (1 + y * u)) _ u :=
    (((hasDerivAt_id' _).const_mul x).const_add 1).fun_div (((hasDerivAt_id' _).const_mul y).const_add 1) (by positivity)
  rw [hder.deriv]
  ring

end ComptonScatteringHowThePhotonS
